import Mathlib

/-!
# Reaction and desorption of an adsorbed etch reactant

A reactant adsorbed on a solid surface either reacts with the solid, which etches it, or desorbs unused. Each adsorbed molecule does so independently of its past and of its neighbours, at the surface temperature T. The barriers per molecule are Er for reaction and Ed for desorption, and the prefactors of the rate constants are nr and nd; none of them depends on temperature. The Boltzmann constant is q, and b is the inverse thermal energy 1/(q·T). The rate constants are kR = nr·exp(−b·Er) for reaction and kD = nd·exp(−b·Ed) for desorption. The probability that an adsorbed molecule reacts rather than desorbs is prT, equal to kR/(kR + kD) at temperature T. Where site filling counts, molecules adsorb on empty sites only: a is the adsorbing flux on the bare surface divided by the number of sites per area, and th is the occupied fraction of sites.
-/

open Real

namespace ReactionAndDesorptionOfAnAdsorbed

/-- The apparent activation energy of the reaction probability, q·T² times the temperature derivative of its logarithm, equals the desorption probability 1 − prT times the barrier difference Er − Ed. -/
theorem activation_energy_of_reaction_probability (Er Ed nr nd T q prT : ℝ) (hEr : 0 < Er) (hEd : 0 < Ed) (hnr : 0 < nr) (hnd : 0 < nd)
    (hT : 0 < T) (hq : 0 < q)
    (eprT : prT = nr * exp ((-(1 / (q * T))) * Er) / (nr * exp ((-(1 / (q * T))) * Er) + nd * exp ((-(1 / (q * T))) * Ed))) :
    q * T ^ 2 * deriv (fun T ↦ log (nr * exp ((-(1 / (q * T))) * Er) / (nr * exp ((-(1 / (q * T))) * Er) + nd * exp ((-(1 / (q * T))) * Ed)))) T = (1 - prT) * (Er - Ed) := by
  subst eprT
  have hder : HasDerivAt (fun T ↦ log (nr * exp ((-(1 / (q * T))) * Er) / (nr * exp ((-(1 / (q * T))) * Er) + nd * exp ((-(1 / (q * T))) * Ed)))) _ T :=
    (((((hasDerivAt_const _ 1).fun_div ((hasDerivAt_id' _).const_mul q) (by positivity)).fun_neg.mul_const Er).exp.const_mul nr).fun_div (((((hasDerivAt_const _ 1).fun_div ((hasDerivAt_id' _).const_mul q) (by positivity)).fun_neg.mul_const Er).exp.const_mul nr).fun_add ((((hasDerivAt_const _ 1).fun_div ((hasDerivAt_id' _).const_mul q) (by positivity)).fun_neg.mul_const Ed).exp.const_mul nd)) (by positivity)).log (by positivity)
  rw [hder.deriv]
  field_simp
  ring

/-- At the coverage th = a/(a + kR + kD), the adsorption rate per site equals the total rate per site at which molecules react and desorb. -/
theorem coverage_satisfies_steady_state_balance (Er Ed b nr nd a kD kR th : ℝ) (hEr : 0 < Er) (hEd : 0 < Ed) (hb : 0 < b) (hnr : 0 < nr)
    (hnd : 0 < nd) (ha : 0 < a) (ekD : kD = nd * exp ((-b) * Ed))
    (ekR : kR = nr * exp ((-b) * Er)) (eth : th = a / (a + kR + kD)) :
    a * (1 - th) = th * (kR + kD) := by
  subst eth ekR ekD
  field_simp
  ring

end ReactionAndDesorptionOfAnAdsorbed
